import Mathlib

/-!
# Pump depletion and pump noise in a degenerate optical parametric oscillator

A degenerate optical parametric oscillator has signal amplitude a = (x + iy)/2 and pump amplitude b = (1 − δ)√n + (u + iv)/2. Here n is the pump photon number at threshold, δ the distance below threshold, and r the pump amplitude decay rate divided by the signal's, γ. The premise is the truncated Wigner approximation. With τ = γt, independent unit white noises ξ_x, ξ_u, and terms in y dropped,

dx/dτ = −δx + ux/(2√n) + √2 ξ_x,
du/dτ = −ru − x²/(4√n) + √(2r) ξ_u.

A fast pump follows the amplified quadrature x adiabatically: u = −x²/(4r√n) + (√(2r)/r) ξ_u. The theorems evaluate the two resulting contributions to the coupling term ux/(2√n). The symbol xp denotes a positive value of x, and s = x²/(8rn) is the gain depletion.
-/

open Real

namespace PumpDepletionAndPumpNoiseIn

/-- Substituting the noise-free adiabatic pump value u = −x²/(4r√n) into the coupling term ux/(2√n) gives the cubic damping term −x³/(8rn). -/
theorem pump_depletion_gives_cubic_damping (x n r : ℝ) (hn : 0 < n) (hr : 0 < r) :
    (-x ^ 2) / (4 * r * √n) * x / (2 * √n) = (-x ^ 3) / (8 * r * n) := by
  field_simp
  rw [Real.sq_sqrt (by positivity)]
  ring

/-- At x = xp, the squared coefficient with which the pump noise ξ_u enters the x equation, (xp/(2√n) · √(2r)/r)², equals four times the gain depletion s = xp²/(8rn). -/
theorem pump_noise_strength_eq_four_times_gain_depletion (n r xp : ℝ) (hn : 0 < n) (hr : 0 < r) (hxp : 0 < xp) :
    (xp / (2 * √n) * √(2 * r) / r) ^ 2 = 4 * xp ^ 2 / (8 * r * n) := by
  grind

end PumpDepletionAndPumpNoiseIn
